import Mathlib

/-!
# Terminal resistance and resistive cutoff of a tunnel diode

A tunnel diode is biased where its junction has the negative differential resistance −r, with r > 0. The junction capacitance cc lies in parallel with −r, and this pair is in series with a resistance s and a lossless inductance. The signal is small, so the circuit is linear, and the elements are independent of frequency. With w the angular frequency and x = w·r·cc the dimensionless frequency, the terminal resistance (the real part of the impedance) is Re Z = s − r/(1 + x²), which is taken as given here. For r > s it vanishes at the resistive cutoff angular frequency ω_r, where (ω_r·cc)² = (r/s − 1)/r². The product 2·w·s·cc equals f/f_b, with f = w/(2π) the signal frequency and f_b = 1/(4π·s·cc). The variables r, s, cc, w and x are positive.
-/

open Real

namespace TerminalResistanceAndResistiveCutoffOf

/-- At fixed r and s, the derivative of the terminal resistance s − r/(1 + x²) with respect to the dimensionless frequency x is 2·r·x/(1 + x²)². -/
theorem terminal_resistance_deriv_dimensionless_frequency (r s x : ℝ) (hr : 0 < r) (hs : 0 < s) (hx : 0 < x) :
    deriv (fun x ↦ s - r / (1 + x ^ 2)) x = 2 * r * x / (1 + x ^ 2) ^ 2 := by
  have hder : HasDerivAt (fun x ↦ s - r / (1 + x ^ 2)) _ x :=
    ((hasDerivAt_const _ r).fun_div (((hasDerivAt_id' _).fun_pow 2).const_add 1) (by positivity)).const_sub s
  rw [hder.deriv]
  ring

/-- The expression (r/s − 1)/r², which is (ω_r·cc)² when r > s, equals 1/(4s²) minus the square of 1/r − 1/(2s). -/
theorem cutoff_expression_completed_square (r s : ℝ) (hr : 0 < r) (hs : 0 < s) :
    (r / s - 1) / r ^ 2 = 1 / (4 * s ^ 2) - (1 / r - 1 / (2 * s)) ^ 2 := by
  field_simp
  ring

/-- The terminal resistance at angular frequency w, multiplied by the factor (1 + x²)/(s·r²) with x = w·r·cc, equals (1/r − 1/(2s))² − (1 − (f/f_b)²)/(4s²), where f/f_b = 2·w·s·cc. -/
theorem scaled_terminal_resistance_completed_square (w r s cc : ℝ) (hw : 0 < w) (hr : 0 < r) (hs : 0 < s) (hcc : 0 < cc) :
    (s - r / (1 + (w * r * cc) ^ 2)) * (1 + (w * r * cc) ^ 2) / (s * r ^ 2) = (1 / r - 1 / (2 * s)) ^ 2 - (1 - (2 * w * s * cc) ^ 2) / (4 * s ^ 2) := by
  field_simp
  ring

end TerminalResistanceAndResistiveCutoffOf
